import Mathlib

/-!
# Dissolution of a metal pad into stagnant liquid solder

A planar pad of pure metal A, with molar concentration Cp, dissolves into unstirred liquid solder B. The liquid touching the pad is saturated, holding A at concentration Cs. The constant partial molar volumes in the liquid are VA and VB, so the solder concentration there is (1 − VA·Cs)/VB. The pad surface recedes at speed v. Conservation of matter at this surface gives the molar fluxes in the liquid, taken in the pad's frame and positive into the liquid: (Cp − Cs)·v for A and −((1 − VA·Cs)/VB)·v for B. The volume-average velocity is the sum of these fluxes weighted by VA and VB.

For VA = 1/Cp, Fickian diffusion with constant coefficient D into thick, initially solute-free solder gives the recession s = 2·l·√(D·t), where t is the time since first contact and l is the dimensionless recession constant.
-/

open Real

namespace DissolutionOfAMetalPadInto

/-- At the pad surface, the fluxes of metal and solder weighted by their partial molar volumes add up to the volume-average velocity (VA·Cp − 1)·v. -/
theorem volume_average_velocity_at_interface (Cs Cp VA VB v : ℝ) (hCs : 0 < Cs) (hCp : 0 < Cp) (hVA : 0 < VA) (hVB : 0 < VB)
    (hv : 0 < v) :
    VA * (Cp - Cs) * v + VB * ((-((1 - VA * Cs) / VB)) * v) = (VA * Cp - 1) * v := by
  field_simp
  ring

/-- For positive t, D and l, the recession s = 2·l·√(D·t) has time derivative s/(2t). -/
theorem recession_rate_eq_recession_div_twice_time (t D l : ℝ) (ht : 0 < t) (hD : 0 < D) (hl : 0 < l) :
    deriv (fun t ↦ 2 * l * √(D * t)) t = 2 * l * √(D * t) / (2 * t) := by
  have hder : HasDerivAt (fun t ↦ 2 * l * √(D * t)) _ t :=
    (((hasDerivAt_id' _).const_mul D).sqrt (by positivity)).const_mul (2 * l)
  rw [hder.deriv]
  grind

end DissolutionOfAMetalPadInto
